import Mathlib

/-!
# The fourth-rank axial operator equivalent O₄⁰ by symmetrisation

In a multiplet of angular momentum J (ħ = 1), m is the J_z eigenvalue, X = J(J+1) and Y = X−m². The operator O₄⁰ arises from Q = 35z⁴−30z²r²+3r⁴, where r² = z²+rho² and rho² = (x+iy)(x−iy), by replacing z and x±iy with J_z and J± and averaging over all orderings. The squared ladder matrix elements are aa (m↔m+1), bb (m↔m−1), ap (m+1↔m+2) and bp (m−1↔m−2). Smix, Strans and W are the eigenvalues on |m⟩ of symmetrised J_z²J₊J₋, symmetrised J₊²J₋² and O₄⁰; Nai is that of the unsymmetrised operator 35J_z⁴−30XJ_z²+3X². The symbols s2 and s4 denote the closed forms for Σm² and Σm⁴ over the multiplet. Explicit expressions for these quantities enter as hypotheses, and the theorems are algebraic identities between real numbers.
-/

open Real

namespace TheFourthRankAxialOperatorEquivalent

/-- With r² = z² + rho², the polynomial Q equals 8z⁴ − 24z²rho² + 3rho⁴. -/
theorem quartic_in_cylindrical_coordinates (z rho : ℝ) :
    35 * z ^ 4 - 30 * z ^ 2 * (z ^ 2 + rho ^ 2) + 3 * (z ^ 2 + rho ^ 2) ^ 2 = 8 * z ^ 4 - 24 * z ^ 2 * rho ^ 2 + 3 * rho ^ 4 := by
  ring

/-- The weights of the twelve orderings of J_z, J_z, J₊, J₋, six carrying the factor aa and six the factor bb, add up to 2Y(6m² + 1) − 8m². -/
theorem mixed_term_sum_over_orderings (m X Y aa bb : ℝ) (hX : 0 < X) (eY : Y = X - m ^ 2) (eaa : aa = X - m * (m + 1))
    (ebb : bb = X - m * (m - 1)) :
    aa * (3 * m ^ 2 + 2 * m * (m + 1) + (m + 1) ^ 2) + bb * (3 * m ^ 2 + 2 * m * (m - 1) + (m - 1) ^ 2) = 2 * Y * (6 * m ^ 2 + 1) - 8 * m ^ 2 := by
  subst ebb eaa eY
  ring

/-- The sum 2Y(6m² + 1) − 8m², divided by the twelve orderings, equals Smix = Xm² − m⁴ + X/6 − 5m²/6. -/
theorem mixed_term_average_over_orderings (m X Smix Y : ℝ) (hX : 0 < X) (eSmix : Smix = X * m ^ 2 - m ^ 4 + X / 6 - 5 * m ^ 2 / 6)
    (eY : Y = X - m ^ 2) :
    (2 * Y * (6 * m ^ 2 + 1) - 8 * m ^ 2) / 12 = Smix := by
  subst eY eSmix
  ring

/-- The ladder walks up, up, down, down and down, down, up, up have weights aa·ap and bb·bp, which add up to 2Y² − 4Y + 6m². -/
theorem two_step_excursion_weights_sum (m X Y aa ap bb bp : ℝ) (hX : 0 < X) (eY : Y = X - m ^ 2) (eaa : aa = X - m * (m + 1))
    (eap : ap = X - (m + 1) * (m + 2)) (ebb : bb = X - m * (m - 1))
    (ebp : bp = X - (m - 1) * (m - 2)) :
    aa * ap + bb * bp = 2 * Y ^ 2 - 4 * Y + 6 * m ^ 2 := by
  subst ebp ebb eap eaa eY
  ring

/-- The average weight of the six walks with two steps up and two steps down equals Strans = (X − m²)² − 2X/3 + 5m²/3. -/
theorem transverse_term_average_over_orderings (m X Strans aa ap bb bp : ℝ) (hX : 0 < X)
    (eStrans : Strans = (X - m ^ 2) ^ 2 - 2 * X / 3 + 5 * m ^ 2 / 3)
    (eaa : aa = X - m * (m + 1)) (eap : ap = X - (m + 1) * (m + 2))
    (ebb : bb = X - m * (m - 1)) (ebp : bp = X - (m - 1) * (m - 2)) :
    (aa * ap + aa ^ 2 + 2 * aa * bb + bb ^ 2 + bb * bp) / 6 = Strans := by
  subst ebp ebb eap eaa eStrans
  ring

/-- The combination 8m⁴ − 24·Smix + 3·Strans equals W = 35m⁴ − (30X − 25)m² + 3X² − 6X. -/
theorem symmetrised_terms_combine_to_eigenvalue (m X Smix Strans W : ℝ) (hX : 0 < X)
    (eSmix : Smix = X * m ^ 2 - m ^ 4 + X / 6 - 5 * m ^ 2 / 6)
    (eStrans : Strans = (X - m ^ 2) ^ 2 - 2 * X / 3 + 5 * m ^ 2 / 3)
    (eW : W = 35 * m ^ 4 - (30 * X - 25) * m ^ 2 + 3 * X ^ 2 - 6 * X) :
    8 * m ^ 4 - 24 * Smix + 3 * Strans = W := by
  subst eW eStrans eSmix
  ring

/-- The symmetrised eigenvalue W minus the unsymmetrised eigenvalue Nai is 25m² − 6X. -/
theorem ordering_correction_to_eigenvalue (m X Nai W : ℝ) (hX : 0 < X) (eNai : Nai = 35 * m ^ 4 - 30 * X * m ^ 2 + 3 * X ^ 2)
    (eW : W = 35 * m ^ 4 - (30 * X - 25) * m ^ 2 + 3 * X ^ 2 - 6 * X) :
    W - Nai = 25 * m ^ 2 - 6 * X := by
  subst eW eNai
  ring

/-- For J > 0, the closed form s2 = (2J + 1)J(J + 1)/3 grows by 2(J + 1)² when J rises by one. -/
theorem sum_of_squares_closed_form_increment (J s2 : ℝ) (hJ : 0 < J) (es2 : s2 = (2 * J + 1) * J * (J + 1) / 3) :
    (2 * (J + 1) + 1) * (J + 1) * (J + 1 + 1) / 3 - s2 = 2 * (J + 1) ^ 2 := by
  subst es2
  ring

/-- For J > 0, the closed form s4 = (2J + 1)J(J + 1)(3J(J + 1) − 1)/15 grows by 2(J + 1)⁴ when J rises by one. -/
theorem sum_of_fourth_powers_closed_form_increment (J s4 : ℝ) (hJ : 0 < J)
    (es4 : s4 = (2 * J + 1) * J * (J + 1) * (3 * J * (J + 1) - 1) / 15) :
    (2 * (J + 1) + 1) * (J + 1) * (J + 1 + 1) * (3 * (J + 1) * (J + 1 + 1) - 1) / 15 - s4 = 2 * (J + 1) ^ 4 := by
  subst es4
  ring

/-- With m² and m⁴ replaced by their multiplet means X/3 and X(3X − 1)/15, the parts 35m⁴ + 3X² and (30X − 25)m² + 6X, whose difference is W, are equal. -/
theorem symmetrised_eigenvalue_mean_terms_cancel (X : ℝ) (hX : 0 < X) :
    7 * X * (3 * X - 1) / 3 + 3 * X ^ 2 = (30 * X - 25) * X / 3 + 6 * X := by
  ring

/-- With m² and m⁴ replaced by their multiplet means X/3 and X(3X − 1)/15, the unsymmetrised eigenvalue 35m⁴ − 30Xm² + 3X² becomes −7X/3. -/
theorem unsymmetrised_eigenvalue_mean (X : ℝ) (hX : 0 < X) :
    35 * X * (3 * X - 1) / 15 - 30 * X * X / 3 + 3 * X ^ 2 = (-7) * X / 3 := by
  ring

/-- For J = 0, where X = 0, the eigenvalue polynomial of O₄⁰ factorises as 5m²(7m² + 5). -/
theorem eigenvalue_polynomial_factorises_at_j_zero (m : ℝ) :
    35 * m ^ 4 - (30 * 0 - 25) * m ^ 2 + 3 * 0 ^ 2 - 6 * 0 = 5 * m ^ 2 * (7 * m ^ 2 + 5) := by
  ring

end TheFourthRankAxialOperatorEquivalent
